import Mathlib

/-!
# Leading anharmonic correction for a hot diatomic gas

An ideal diatomic gas has levels E = wn + By + E₀₀ − wxₑn² − αny − Dy², where n = v+1/2 and y = J(J+1) for vibrational and rotational quantum numbers v and J. The harmonic quantum w and rotational constant B are energies. Tt is the temperature T, Rg the gas constant, k Boltzmann's constant, and u = w/kT.

For weak couplings and classical motion, the partition function's logarithm exceeds its rigid-rotor, harmonic-oscillator value, to leading order, by γkT, where γ = 2xₑ/w + α/(Bw) + 2D/B². The symbol gs is γk, so the molar Gibbs energy correction is δG = −Rg·gs·Tt².

With ξ the relative bond extension, the potential is V = Aξ²(1 + a1·ξ + a2·ξ² + …), where A = w²/(4B). The Morse potential, proportional to (1−exp(−aξ))² with dimensionless parameter a, has a1 = −a and a2 = 7a²/12.
-/

open Real

namespace LeadingAnharmonicCorrectionForAHot

/-- For the harmonic vibrational partition function qᵥ = 1/(2 sinh(u/2)), the expression −(1/qᵥ)·dqᵥ/du for the thermal mean of n equals cosh(u/2)/(2 sinh(u/2)). -/
theorem mean_vibrational_number_from_partition_function (u : ℝ) (hu : 0 < u) :
    (-deriv (fun u ↦ 1 / (2 * sinh (u / 2))) u) * 2 * sinh (u / 2) = cosh (u / 2) / (2 * sinh (u / 2)) := by
  have hder : HasDerivAt (fun u ↦ 1 / (2 * sinh (u / 2))) _ u :=
    (hasDerivAt_const _ 1).fun_div (((hasDerivAt_id' _).div_const 2).sinh.const_mul 2) (by positivity)
  rw [hder.deriv]
  field_simp
  ring

/-- The molar entropy correction δS = −d(δG)/dT equals 2·Rg·γkT. -/
theorem entropy_correction (Tt Rg gs : ℝ) (hTt : 0 < Tt) (hRg : 0 < Rg) (hgs : 0 < gs) :
    -deriv (fun Tt ↦ (-Rg) * Tt * (gs * Tt)) Tt = 2 * Rg * (gs * Tt) := by
  have hder : HasDerivAt (fun Tt ↦ (-Rg) * Tt * (gs * Tt)) _ Tt :=
    ((hasDerivAt_id' _).const_mul (-Rg)).fun_mul ((hasDerivAt_id' _).const_mul gs)
  rw [hder.deriv]
  ring

/-- The molar enthalpy correction, in the Gibbs–Helmholtz form δH = −T²·d(δG/T)/dT, equals Rg·T·γkT. -/
theorem enthalpy_correction (Tt Rg gs : ℝ) (hTt : 0 < Tt) (hRg : 0 < Rg) (hgs : 0 < gs) :
    (-Tt ^ 2) * deriv (fun Tt ↦ (-Rg) * (gs * Tt)) Tt = Rg * Tt * (gs * Tt) := by
  have hder : HasDerivAt (fun Tt ↦ (-Rg) * (gs * Tt)) _ Tt :=
    ((hasDerivAt_id' _).const_mul gs).const_mul (-Rg)
  rw [hder.deriv]
  ring

/-- The molar heat capacity correction, the temperature derivative of δH = Rg·T·γkT, equals 2·Rg·γkT. -/
theorem heat_capacity_correction (Tt Rg gs : ℝ) (hTt : 0 < Tt) (hRg : 0 < Rg) (hgs : 0 < gs) :
    deriv (fun Tt ↦ Rg * Tt * (gs * Tt)) Tt = 2 * Rg * (gs * Tt) := by
  have hder : HasDerivAt (fun Tt ↦ Rg * Tt * (gs * Tt)) _ Tt :=
    ((hasDerivAt_id' _).const_mul Rg).fun_mul ((hasDerivAt_id' _).const_mul gs)
  rw [hder.deriv]
  ring

/-- With A = w²/(4B), the vibration–rotation coupling α = −3w(1 + a1)B/(2A) equals −6B²(1 + a1)/w. -/
theorem vibration_rotation_coupling_from_potential (w B a1 : ℝ) (hw : 0 < w) (hB : 0 < B) :
    (-w) * 3 * (1 + a1) * B / (2 * (w ^ 2 / (4 * B))) = (-6) * B ^ 2 * (1 + a1) / w := by
  field_simp
  ring

/-- With A = w²/(4B), the centrifugal distortion constant D = B²/A equals 4B³/w². -/
theorem centrifugal_distortion_from_potential (w B : ℝ) (hw : 0 < w) (hB : 0 < B) :
    B ^ 2 / (w ^ 2 / (4 * B)) = 4 * B ^ 3 / w ^ 2 := by
  field_simp

/-- With v = n − 1/2, the four terms of the second-order perturbation sum for the cubic part of the potential, v(v−1)(v−2)/3, −(v+1)(v+2)(v+3)/3, 9v³ and −9(v+1)³, add up to −(30n² + 7/2). -/
theorem cubic_second_order_perturbation_sum (n : ℝ) (hn : 0 < n) :
    ((n - 1 / 2) * (n - 1 / 2 - 1) * (n - 1 / 2 - 2) - (n - 1 / 2 + 1) * (n - 1 / 2 + 2) * (n - 1 / 2 + 3)) / 3 + 9 * ((n - 1 / 2) ^ 3 - (n - 1 / 2 + 1) ^ 3) = -(30 * n ^ 2 + 7 / 2) := by
  ring

/-- The first-order quartic and second-order cubic shifts of a vibrational level add up to E₀₀ − wxₑn², with E₀₀ = B(3·a2/8 − 7·a1²/32) and wxₑ = B(15·a1²/8 − 3·a2/2). -/
theorem anharmonic_level_shift_constant_and_quadratic_terms (n w B a1 a2 : ℝ) (hn : 0 < n) (hw : 0 < w) (hB : 0 < B) :
    w ^ 2 / (4 * B) * a2 * (B / w) ^ 2 * (6 * n ^ 2 + 3 / 2) - (w ^ 2 / (4 * B)) ^ 2 * a1 ^ 2 * (B / w) ^ 3 * (30 * n ^ 2 + 7 / 2) / w = B * (3 * a2 / 8 - 7 * a1 ^ 2 / 32) - B * (15 * a1 ^ 2 / 8 - 3 * a2 / 2) * n ^ 2 := by
  field_simp
  ring

/-- When wxₑ, α and D are replaced by their expressions in w, B, a1 and a2, the coefficient γ = 2xₑ/w + α/(Bw) + 2D/B² equals (1 − 3·a1 + 15·a1²/8 − 3·a2/2)/(2A). -/
theorem correction_coefficient_from_potential (w B a1 a2 : ℝ) (hw : 0 < w) (hB : 0 < B) :
    2 * B * (15 * a1 ^ 2 / 8 - 3 * a2 / 2) / w ^ 2 + (-6) * B ^ 2 * (1 + a1) / w / (B * w) + 2 * (4 * B ^ 3 / w ^ 2) / B ^ 2 = (1 - 3 * a1 + 15 * a1 ^ 2 / 8 - 3 * a2 / 2) / (2 * w ^ 2 / (4 * B)) := by
  field_simp
  ring

/-- For the Morse values of a1 and a2, the ratio wxₑ/B = 15·a1²/8 − 3·a2/2 equals a². -/
theorem morse_anharmonicity_ratio (a : ℝ) (ha : 0 < a) :
    15 * (-a) ^ 2 / 8 - 3 * (7 * a ^ 2 / 12) / 2 = a ^ 2 := by
  ring

/-- For the Morse values of a1 and a2, the terms 3·a2/8 and 7·a1²/32, whose difference is E₀₀/B, are equal. -/
theorem morse_constant_shift_terms_cancel (a : ℝ) (ha : 0 < a) :
    3 * (7 * a ^ 2 / 12) / 8 = 7 * a ^ 2 / 32 := by
  ring

end LeadingAnharmonicCorrectionForAHot
